import Mathlib

/-!
# Energy density at the bottom of an EUV resist film

EUV light of fixed fluence enters a resist film at normal incidence, without reflection at either face. The film has absorption coefficient a, defined for intensity with natural logarithms.

In the first theorem, energy stays at the depth where it is absorbed. Here q is the film thickness, and a·exp(−a·q) is the energy density at the bottom of the film divided by the fluence.

In the second theorem, electrons carry the energy a distance u along the film normal with probability density exp(−|u|/s)/(2s), where s is the mean of |u|. Here q is the absorption coefficient of the layer under the resist. Both layers are much thicker than s and have the same density, a·s < 1, and the interface does not deflect electrons. Contributions to the energy density at the interface are given in units of half the fluence times the fraction of light the resist transmits.
-/

open Real

namespace EnergyDensityAtTheBottomOf

/-- With local deposition, the derivative of the bottom energy density per fluence with respect to the absorption coefficient, at fixed film thickness, is (1 − a·q)·exp(−a·q). -/
theorem deriv_local_bottom_energy_density (a q : ℝ) (ha : 0 < a) (hq : 0 < q) :
    deriv (fun a ↦ a * exp ((-a) * q)) a = (1 - a * q) * exp ((-a) * q) := by
  have hder : HasDerivAt (fun a ↦ a * exp ((-a) * q)) _ a :=
    (hasDerivAt_id' _).fun_mul ((hasDerivAt_id' _).fun_neg.mul_const q).exp
  rw [hder.deriv]
  ring

/-- The resist contribution a/(1 − a·s) and the underlayer contribution q/(1 + q·s) to the energy density at the interface add up to the single fraction (a + q)/((1 − a·s)(1 + q·s)). -/
theorem resist_add_underlayer_contribution (s a q : ℝ) (hs : 0 < s) (ha : 0 < a) (hq : 0 < q) (hne : 1 - a * s ≠ 0)
    (hne1 : (1 - a * s) * (1 + q * s) ≠ 0) :
    a / (1 - a * s) + q / (1 + q * s) = (a + q) / ((1 - a * s) * (1 + q * s)) := by
  field_simp
  ring

end EnergyDensityAtTheBottomOf
